import Mathlib

/-!
# The normal mass shift of an atomic spectral line

An atom consists of a point nucleus and nonrelativistic electrons of mass ms, bound by Coulomb forces. Two isotopes have nuclear masses Ma and Mb. The reduced mass is mured = 1/(1/ms + 1/Ma), and eta = Ma/(Ma + ms).

For three electrons, Mt3 = Ma + 3·ms is the total mass, Pt the total momentum, and pa, pb, pc the momenta conjugate to the electron positions relative to the nucleus; each momentum is represented by one real component.

The normal mass shift keeps the one-electron recoil terms and drops products of different electrons' momenta. Each level then scales by eta, or its analogue for Mb. This scaling is taken as a premise: a line with frequency nu0 for an infinitely heavy nucleus has frequencies nua = nu0·Ma/(Ma + ms) and nub = nu0·Mb/(Mb + ms) in the two isotopes. All masses and nu0 are positive.
-/

open Real

namespace TheNormalMassShiftOfAn

/-- With nuclear momentum (Ma/Mt3)·Pt − pa − pb − pc and electron momenta pa + (ms/Mt3)·Pt, and likewise for pb and pc, the total kinetic energy splits into three parts. These are the centre-of-mass energy, one-electron terms with the reduced mass, and the two-electron recoil term (pa·pb + pa·pc + pb·pc)/Ma. -/
theorem three_electron_kinetic_energy_separates (Ma ms pa pb pc Pt Mt3 mured : ℝ) (hMa : 0 < Ma) (hms : 0 < ms)
    (eMt3 : Mt3 = Ma + 3 * ms) (emured : mured = 1 / (1 / ms + 1 / Ma)) :
    (Ma / Mt3 * Pt - pa - pb - pc) ^ 2 / (2 * Ma) + ((pa + ms / Mt3 * Pt) ^ 2 + (pb + ms / Mt3 * Pt) ^ 2 + (pc + ms / Mt3 * Pt) ^ 2) / (2 * ms) = Pt ^ 2 / (2 * Mt3) + (pa ^ 2 + pb ^ 2 + pc ^ 2) / (2 * mured) + (pa * pb + pa * pc + pb * pc) / Ma := by
  subst emured eMt3
  field_simp
  ring

/-- The ratio of the reduced mass to the electron mass equals the scale factor eta = Ma/(Ma + ms). -/
theorem reduced_mass_ratio_eq_scale_factor (Ma ms eta mured : ℝ) (hMa : 0 < Ma) (hms : 0 < ms) (eeta : eta = Ma / (Ma + ms))
    (emured : mured = 1 / (1 / ms + 1 / Ma)) :
    mured / ms = eta := by
  subst emured eeta
  field_simp

/-- The normal mass shift nub − nua equals the constant ms·nu0 times the mass factor 1/(Ma + ms) − 1/(Mb + ms). -/
theorem normal_mass_shift_from_infinite_mass_frequency (Ma Mb ms nu0 nua nub : ℝ) (hMa : 0 < Ma) (hMb : 0 < Mb) (hms : 0 < ms) (hnu0 : 0 < nu0)
    (enua : nua = nu0 * Ma / (Ma + ms)) (enub : nub = nu0 * Mb / (Mb + ms)) :
    nub - nua = ms * nu0 * (1 / (Ma + ms) - 1 / (Mb + ms)) := by
  subst enub enua
  field_simp
  ring

/-- In terms of the line frequency nua in the isotope of nuclear mass Ma, the normal mass shift is nua·ms·(Mb − Ma)/(Ma·(Mb + ms)). -/
theorem normal_mass_shift_from_isotope_frequency (Ma Mb ms nu0 nua nub : ℝ) (hMa : 0 < Ma) (hMb : 0 < Mb) (hms : 0 < ms) (hnu0 : 0 < nu0)
    (enua : nua = nu0 * Ma / (Ma + ms)) (enub : nub = nu0 * Mb / (Mb + ms)) :
    nub - nua = nua * ms * (Mb - Ma) / (Ma * (Mb + ms)) := by
  subst enub enua
  field_simp
  ring

/-- The difference of the recoil factors 1 + ms/Ma and 1 + ms/Mb, which multiply the electronic kinetic energy in the two isotopes, divided by the second, equals ms·(Mb − Ma)/(Ma·(Mb + ms)). -/
theorem relative_difference_of_recoil_factors (Ma Mb ms : ℝ) (hMa : 0 < Ma) (hMb : 0 < Mb) (hms : 0 < ms) :
    (ms / Ma - ms / Mb) / (1 + ms / Mb) = ms * (Mb - Ma) / (Ma * (Mb + ms)) := by
  field_simp

/-- From nuclear mass Ma to Mb, the inverse frequency of the line (its vacuum wavelength divided by the speed of light) changes by −(1/nua)·ms·(Mb − Ma)/(Mb·(Ma + ms)). -/
theorem normal_mass_shift_of_inverse_frequency (Ma Mb ms nu0 nua nub : ℝ) (hMa : 0 < Ma) (hMb : 0 < Mb) (hms : 0 < ms) (hnu0 : 0 < nu0)
    (enua : nua = nu0 * Ma / (Ma + ms)) (enub : nub = nu0 * Mb / (Mb + ms)) :
    1 / nub - 1 / nua = (-(1 / nua)) * ms * (Mb - Ma) / (Mb * (Ma + ms)) := by
  subst enub enua
  field_simp
  ring

/-- The first-order expression ms·nua·(1/Ma − 1/Mb) equals the normal mass shift nub − nua multiplied by 1 + ms/Mb. -/
theorem first_order_shift_eq_normal_mass_shift_times_recoil_factor (Ma Mb ms nu0 nua nub : ℝ) (hMa : 0 < Ma) (hMb : 0 < Mb) (hms : 0 < ms) (hnu0 : 0 < nu0)
    (enua : nua = nu0 * Ma / (Ma + ms)) (enub : nub = nu0 * Mb / (Mb + ms)) :
    ms * nua * (1 / Ma - 1 / Mb) = (nub - nua) * (1 + ms / Mb) := by
  subst enub enua
  field_simp
  ring

end TheNormalMassShiftOfAn
